import Mathlib

/-!
# Diameter moments of a solder powder with two particle sizes

A solder powder consists of metal spheres of two sizes, all covered by the same oxide in a thin layer of equal thickness. The acid needed to remove the oxide, per mass of metal, is then inversely proportional to the Sauter diameter ⟨d³⟩/⟨d²⟩. Here d is the diameter of a metal sphere without its oxide, and ⟨·⟩ is an average over the particles by number. The two diameters are a and b. The fraction of the particles, by number, that have diameter a is p, and the remaining fraction 1 − p has diameter b. The theorems concern the moments ⟨d⟩, ⟨d²⟩, ⟨d³⟩ and ⟨d⁴⟩, which also enter the number mean diameter ⟨d⟩ and the mass-weighted mean diameter ⟨d⁴⟩/⟨d³⟩.
-/

open Real

namespace DiameterMomentsOfASolderPowder

/-- For a powder of two sizes, the difference ⟨d³⟩ − ⟨d⟩⟨d²⟩ equals p(1 − p)(a − b)²(a + b). -/
theorem third_moment_sub_mean_mul_second_moment (a b p : ℝ) (ha : 0 < a) (hb : 0 < b) (hp : 0 < p) :
    p * a ^ 3 + (1 - p) * b ^ 3 - (p * a + (1 - p) * b) * (p * a ^ 2 + (1 - p) * b ^ 2) = p * (1 - p) * (a - b) ^ 2 * (a + b) := by
  ring

/-- For a powder of two sizes, the difference ⟨d²⟩⟨d⁴⟩ − ⟨d³⟩² equals p(1 − p)a²b²(a − b)². -/
theorem second_mul_fourth_moment_sub_third_moment_sq (a b p : ℝ) (ha : 0 < a) (hb : 0 < b) (hp : 0 < p) :
    (p * a ^ 2 + (1 - p) * b ^ 2) * (p * a ^ 4 + (1 - p) * b ^ 4) - (p * a ^ 3 + (1 - p) * b ^ 3) ^ 2 = p * (1 - p) * a ^ 2 * b ^ 2 * (a - b) ^ 2 := by
  ring

end DiameterMomentsOfASolderPowder
